import Mathlib

/-!
# Occupation, spin polarisation and heat capacity of the Hubbard model in the atomic limit

Without hopping, each site of the Hubbard model is an independent orbital, taken in the grand canonical ensemble. U > 0 is the repulsion between two electrons on the site, mu the chemical potential relative to the orbital level, f half the Zeeman splitting (f > 0 favours spin up), and b = 1/(kB T) > 0. The one-site partition function is Zs = 1 + 2 exp(b·mu) cosh(b·f) + exp(b(2mu − U)). The mean occupation is taken as n = (1/b) ∂ln Zs/∂mu and the mean spin polarisation as ⟨n↑ − n↓⟩ = (1/b) ∂ln Zs/∂f.

For mu = U/2 and f = 0, write th = kB T and xt = U/(2 th). The internal energy, U times the double occupancy, is then taken as E = U/(2(1 + exp(xt))); its derivative dE/dth is the heat capacity per site divided by kB.
-/

open Real

namespace OccupationSpinPolarisationAndHeatCapacity

/-- The mean occupation n = (1/b) ∂ln Zs/∂mu satisfies n − 1 = (exp(b(2mu − U)) − 1)/Zs. -/
theorem occupation_deviation_from_half_filling (b U mu f Zs : ℝ) (hb : 0 < b) (hU : 0 < U)
    (eZs : Zs = 1 + 2 * exp (b * mu) * cosh (b * f) + exp (b * (2 * mu - U))) :
    deriv (fun mu ↦ log (1 + 2 * exp (b * mu) * cosh (b * f) + exp (b * (2 * mu - U)))) mu / b - 1 = (exp (b * (2 * mu - U)) - 1) / Zs := by
  subst eZs
  have hder : HasDerivAt (fun mu ↦ log (1 + 2 * exp (b * mu) * cosh (b * f) + exp (b * (2 * mu - U)))) _ mu :=
    ((((((hasDerivAt_id' _).const_mul b).exp.const_mul 2).mul_const (cosh (b * f))).const_add 1).fun_add ((((hasDerivAt_id' _).const_mul 2).sub_const U).const_mul b).exp).log (by positivity)
  rw [hder.deriv]
  field_simp
  ring

/-- The mean spin polarisation (1/b) ∂ln Zs/∂f equals 2 exp(b·mu) sinh(b·f)/Zs. -/
theorem spin_polarisation_from_partition_function (b U mu f Zs : ℝ) (hb : 0 < b) (hU : 0 < U)
    (eZs : Zs = 1 + 2 * exp (b * mu) * cosh (b * f) + exp (b * (2 * mu - U))) :
    deriv (fun f ↦ log (1 + 2 * exp (b * mu) * cosh (b * f) + exp (b * (2 * mu - U)))) f / b = 2 * exp (b * mu) * sinh (b * f) / Zs := by
  subst eZs
  have hder : HasDerivAt (fun f ↦ log (1 + 2 * exp (b * mu) * cosh (b * f) + exp (b * (2 * mu - U)))) _ f :=
    (((((hasDerivAt_id' _).const_mul b).cosh.const_mul (2 * exp (b * mu))).const_add 1).add_const (exp (b * (2 * mu - U)))).log (by positivity)
  rw [hder.deriv]
  field_simp

/-- The derivative of the internal energy at half filling and zero field, E = U/(2(1 + exp(U/(2 th)))), with respect to th = kB T equals xt² exp(xt)/(1 + exp(xt))². This is the heat capacity per site in units of kB. -/
theorem heat_capacity_at_half_filling (U th xt : ℝ) (hU : 0 < U) (hth : 0 < th) (ext : xt = U / (2 * th)) :
    deriv (fun th ↦ U / (2 * (1 + exp (U / (2 * th))))) th = xt ^ 2 * exp xt / (1 + exp xt) ^ 2 := by
  subst ext
  have hder : HasDerivAt (fun th ↦ U / (2 * (1 + exp (U / (2 * th))))) _ th :=
    (hasDerivAt_const _ U).fun_div ((((hasDerivAt_const _ U).fun_div ((hasDerivAt_id' _).const_mul 2) (by positivity)).exp.const_add 1).const_mul 2) (by positivity)
  rw [hder.deriv]
  field_simp
  ring

end OccupationSpinPolarisationAndHeatCapacity
